import Mathlib

/-!
# In-plane lattice constant and strains of a free-standing nitride superlattice

A flat, free-standing InGaN/GaN superlattice has coherent, linearly elastic layers sharing one in-plane lattice constant a. Layer i has biaxial modulus Mi, thickness ti, relaxed lattice constant ai and strain (a − ai)/ai; aF is a for three layers.

For wells (w) and barriers (b), fs is the misfit (a_w − a_b)/a_b, taken positive, and d is the misfit as a differentiation variable. Further, ms = M_w/M_b, rs = t_w/t_b, Ks = ms·rs is the stiffness ratio, xS = xs = Ks/(1 + fs), and aR = a/a_b. The barrier strain is ebX = aR − 1 and the well strain is ewX = aR/(1 + fs) − 1.

DS = (a − a_t)/a_b, where a_t is the thickness-weighted average of the relaxed lattice constants. The part of DS linear in fs is fs·D1. The expressions for these quantities come from in-plane force balance and are taken as given.
-/

open Real

namespace InPlaneLatticeConstantAndStrains

/-- For three layers, if aF is the harmonic mean of the relaxed lattice constants with weights Mi·ti, the in-plane forces per unit length of the first two layers sum to minus that of the third. -/
theorem harmonic_mean_balances_forces (M1 M2 M3 t1 t2 t3 a1 a2 a3 aF : ℝ) (hM1 : 0 < M1) (hM2 : 0 < M2) (hM3 : 0 < M3)
    (ht1 : 0 < t1) (ht2 : 0 < t2) (ht3 : 0 < t3) (ha1 : 0 < a1) (ha2 : 0 < a2) (ha3 : 0 < a3)
    (eaF : aF = (M1 * t1 + M2 * t2 + M3 * t3) / (M1 * t1 / a1 + M2 * t2 / a2 + M3 * t3 / a3)) :
    M1 * t1 * (aF - a1) / a1 + M2 * t2 * (aF - a2) / a2 = (-M3) * t3 * (aF - a3) / a3 := by
  subst eaF
  field_simp
  ring

/-- The barrier strain aR − 1 equals fs·xS/(1 + xS). -/
theorem barrier_strain_closed_form (fs ms rs aR xS : ℝ) (hfs : 0 < fs) (hms : 0 < ms) (hrs : 0 < rs)
    (eaR : aR = (1 + ms * rs) / (1 + ms * rs / (1 + fs))) (exS : xS = ms * rs / (1 + fs)) :
    aR - 1 = fs * xS / (1 + xS) := by
  subst exS eaR
  field_simp
  ring

/-- The well strain equals −fs/(1 + fs), its value when the film is held at a = a_b, divided by 1 + xS. -/
theorem well_strain_closed_form (fs ms rs aR xS : ℝ) (hfs : 0 < fs) (hms : 0 < ms) (hrs : 0 < rs)
    (eaR : aR = (1 + ms * rs) / (1 + ms * rs / (1 + fs))) (exS : xS = ms * rs / (1 + fs)) :
    aR / (1 + fs) - 1 = (-fs) / (1 + fs) / (1 + xS) := by
  subst exS eaR
  field_simp
  ring

/-- The two-term approximation fs·xs·(1 − xs) to the barrier strain is 1 − xs² times the exact barrier strain. -/
theorem two_term_barrier_strain_ratio (fs xs ebX : ℝ) (hfs : 0 < fs) (hxs : 0 < xs) (hne : ebX ≠ 0)
    (eebX : ebX = (1 + xs * (1 + fs)) / (1 + xs) - 1) :
    fs * xs * (1 - xs) / ebX = 1 - xs ^ 2 := by
  subst eebX
  grind

/-- At the crossover xs = 1, the barrier strain is half the misfit. -/
theorem barrier_strain_at_crossover_is_half_misfit (fs : ℝ) (hfs : 0 < fs) :
    (1 + 1 * (1 + fs)) / (1 + 1) - 1 = fs / 2 := by
  ring

/-- The ratio of the barrier stretch 1 + ebX to the well stretch 1 + ewX equals 1 + fs. -/
theorem barrier_to_well_stretch_ratio (fs xs ebX ewX : ℝ) (hfs : 0 < fs) (hxs : 0 < xs) (hne : 1 + ewX ≠ 0)
    (eebX : ebX = (1 + xs * (1 + fs)) / (1 + xs) - 1)
    (eewX : ewX = (1 + xs * (1 + fs)) / ((1 + xs) * (1 + fs)) - 1) :
    (1 + ebX) / (1 + ewX) = 1 + fs := by
  subst eewX eebX
  grind

/-- At fixed stiffness ratio Ks, the derivative of the barrier strain with respect to the misfit is Ks/(1 + Ks) at zero misfit. -/
theorem barrier_strain_slope_at_zero_misfit (Ks : ℝ) (hKs : 0 < Ks) (hne : 1 + Ks / (1 + 0) ≠ 0) :
    deriv (fun d ↦ (1 + Ks) / (1 + Ks / (1 + d)) - 1) 0 = Ks / (1 + Ks) := by
  have hder : HasDerivAt (fun d ↦ (1 + Ks) / (1 + Ks / (1 + d)) - 1) _ 0 :=
    ((hasDerivAt_const _ (1 + Ks)).fun_div (((hasDerivAt_const _ Ks).fun_div ((hasDerivAt_id' _).const_add 1) (by positivity)).const_add 1) (by positivity)).sub_const 1
  rw [hder.deriv]
  field_simp
  ring

/-- At fixed stiffness ratio Ks, the derivative of the barrier strain minus the well strain with respect to the misfit is 1 at zero misfit. -/
theorem strain_step_has_unit_slope_at_zero_misfit (Ks : ℝ) (hKs : 0 < Ks) (hne : 1 + Ks / (1 + 0) ≠ 0) :
    deriv (fun d ↦ (1 + Ks) / (1 + Ks / (1 + d)) - 1 - ((1 + ((1 + Ks) / (1 + Ks / (1 + d)) - 1)) / (1 + d) - 1)) 0 = 1 := by
  have hder : HasDerivAt (fun d ↦ (1 + Ks) / (1 + Ks / (1 + d)) - 1 - ((1 + ((1 + Ks) / (1 + Ks / (1 + d)) - 1)) / (1 + d) - 1)) _ 0 :=
    (((hasDerivAt_const _ (1 + Ks)).fun_div (((hasDerivAt_const _ Ks).fun_div ((hasDerivAt_id' _).const_add 1) (by positivity)).const_add 1) (by positivity)).sub_const 1).fun_sub ((((((hasDerivAt_const _ (1 + Ks)).fun_div (((hasDerivAt_const _ Ks).fun_div ((hasDerivAt_id' _).const_add 1) (by positivity)).const_add 1) (by positivity)).sub_const 1).const_add 1).fun_div ((hasDerivAt_id' _).const_add 1) (by positivity)).sub_const 1)
  rw [hder.deriv]
  field_simp
  ring

/-- The offset of the in-plane lattice constant from the thickness-weighted average, in units of a_b, is fs·rs·(ms − 1 − fs)/((1 + rs)(1 + fs + ms·rs)). -/
theorem offset_from_thickness_average_closed_form (fs ms rs aR DS : ℝ) (hfs : 0 < fs) (hms : 0 < ms) (hrs : 0 < rs)
    (eaR : aR = (1 + ms * rs) / (1 + ms * rs / (1 + fs)))
    (eDS : DS = aR - 1 - fs * rs / (1 + rs)) :
    DS = fs * rs * (ms - 1 - fs) / ((1 + rs) * (1 + fs + ms * rs)) := by
  subst eDS eaR
  field_simp
  ring

/-- The first-order offset coefficient D1 equals the wells' share of the total modulus times thickness, ms·rs/(1 + ms·rs), minus their share of the thickness, rs/(1 + rs). -/
theorem offset_coefficient_is_stiffness_share_minus_thickness_share (ms rs D1 : ℝ) (hms : 0 < ms) (hrs : 0 < rs)
    (eD1 : D1 = rs * (ms - 1) / ((1 + rs) * (1 + ms * rs))) :
    D1 = ms * rs / (1 + ms * rs) - rs / (1 + rs) := by
  subst eD1
  field_simp
  ring

/-- At fixed thickness ratio rs, the derivative of the first-order offset coefficient D1 with respect to the modulus ratio ms is rs/(1 + rs)² at ms = 1. -/
theorem offset_coefficient_slope_at_equal_moduli (rs : ℝ) (hrs : 0 < rs) :
    deriv (fun ms ↦ rs * (ms - 1) / ((1 + rs) * (1 + ms * rs))) 1 = rs / (1 + rs) ^ 2 := by
  have hder : HasDerivAt (fun ms ↦ rs * (ms - 1) / ((1 + rs) * (1 + ms * rs))) _ 1 :=
    (((hasDerivAt_id' _).sub_const 1).const_mul rs).fun_div ((((hasDerivAt_id' _).mul_const rs).const_add 1).const_mul (1 + rs)) (by positivity)
  rw [hder.deriv]
  field_simp
  ring

/-- At fixed modulus ratio ms, the derivative of the first-order offset coefficient D1 with respect to the thickness ratio rs is (ms − 1)(1 − ms·rs²)/((1 + rs)²(1 + ms·rs)²). -/
theorem offset_coefficient_derivative_in_thickness_ratio (ms rs : ℝ) (hms : 0 < ms) (hrs : 0 < rs) :
    deriv (fun rs ↦ rs * (ms - 1) / ((1 + rs) * (1 + ms * rs))) rs = (ms - 1) * (1 - ms * rs ^ 2) / ((1 + rs) ^ 2 * (1 + ms * rs) ^ 2) := by
  have hder : HasDerivAt (fun rs ↦ rs * (ms - 1) / ((1 + rs) * (1 + ms * rs))) _ rs :=
    ((hasDerivAt_id' _).mul_const (ms - 1)).fun_div (((hasDerivAt_id' _).const_add 1).fun_mul (((hasDerivAt_id' _).const_mul ms).const_add 1)) (by positivity)
  rw [hder.deriv]
  ring

end InPlaneLatticeConstantAndStrains
